import Mathlib

/-!
# Gate count, energy and frequency of a domino parity tree

A parity tree of exclusive-OR cells, each with three AND/OR gates, is mapped to domino logic without inverters between gates. Inputs and their complements are supplied. Complete duplication builds both rails of every signal; pruning keeps only the gates needed for the true output.

nn is the number of tree inputs, and mm the number of AND/OR gates in a tail after the tree, each reading one new true input. rho is the pruned domino gate count divided by the source gate count, inverters not counted.

For the energy there is no tail, and the input bits are independent and fair. kk is a gate's clock capacitance divided by its data capacitance, and s the mean fraction of energy per cycle that pruning saves relative to complete duplication.

For the timing, tt is the precharge time divided by the gate delay, and dep the number of gates evaluating in series.
-/

open Real

namespace GateCountEnergyAndFrequencyOf

/-- The ratio of pruned domino gates to source gates equals 1 + z/(1 + z), where z = 3(nn − 2)/(mm + 3) is the number of duplicated source gates divided by the number of single ones. -/
theorem pruned_gate_ratio_from_duplicated_to_single_ratio (nn mm rho : ℝ) (hnn : 0 < nn) (hmm : 0 < mm) (hne : 3 * (nn - 1) + mm ≠ 0)
    (hne1 : 1 + 3 * (nn - 2) / (mm + 3) ≠ 0)
    (erho : rho = (6 * nn - 9 + mm) / (3 * (nn - 1) + mm)) :
    rho = 1 + 3 * (nn - 2) / (mm + 3) / (1 + 3 * (nn - 2) / (mm + 3)) := by
  subst erho
  grind

/-- The derivative of the pruned gate ratio with respect to the tail length mm, at mm = 0, is −(nn − 2)/(3(nn − 1)²). -/
theorem deriv_pruned_gate_ratio_at_zero_tail_length (nn : ℝ) (hnn : 0 < nn) (hne : 3 * (nn - 1) + 0 ≠ 0) (hne1 : 3 * (nn - 1) ^ 2 ≠ 0) :
    deriv (fun mm ↦ (6 * nn - 9 + mm) / (3 * (nn - 1) + mm)) 0 = (-(nn - 2)) / (3 * (nn - 1) ^ 2) := by
  have hder : HasDerivAt (fun mm ↦ (6 * nn - 9 + mm) / (3 * (nn - 1) + mm)) _ 0 :=
    ((hasDerivAt_id' _).const_add (6 * nn - 9)).fun_div ((hasDerivAt_id' _).const_add (3 * (nn - 1))) (by positivity)
  rw [hder.deriv]
  grind

/-- One minus the ratio of the mean energy per cycle after pruning to that under complete duplication equals (2 + 3kk)/(3(nn − 1)(1 + 2kk)). -/
theorem mean_fractional_energy_saving_from_pruning (nn kk s : ℝ) (hnn : 0 < nn) (hkk : 0 < kk) (hne : 3 * (nn - 1) * (1 + 2 * kk) ≠ 0)
    (es : s = (2 + 3 * kk) / (3 * (nn - 1) * (1 + 2 * kk))) :
    1 - (3 * nn - 5 + kk * (6 * nn - 9)) / (3 * (nn - 1) * (1 + 2 * kk)) = s := by
  subst es
  grind

/-- The clock frequency times the gate delay is 1/(tt + dep). Its derivative with respect to the scaled precharge time tt, at tt = 0, is −1/dep². -/
theorem deriv_scaled_frequency_at_zero_precharge_time (dep : ℝ) (hdep : 0 < dep) (hne : 0 + dep ≠ 0) :
    deriv (fun tt ↦ 1 / (tt + dep)) 0 = (-1) / dep ^ 2 := by
  have hder : HasDerivAt (fun tt ↦ 1 / (tt + dep)) _ 0 :=
    (hasDerivAt_const _ 1).fun_div ((hasDerivAt_id' _).add_const dep) (by positivity)
  rw [hder.deriv]
  ring

end GateCountEnergyAndFrequencyOf
